import Mathlib

/-!
# Marker paths on an isotropically etched, rippled aluminium film

An aluminium film has the initial surface height h₀ + a·cos(kξ) at abscissa ξ, with mean thickness h₀, amplitude a and wavenumber k. It is etched isotropically at a constant rate F. The front is represented by markers that move a distance Ft in time t along their initial normals into the metal.

In the theorems, x = kξ is the phase labelling a marker by its initial abscissa, z = ak is the maximum initial slope, and w = t/t_c is the reduced time, where t_c = 1/(Fak²) is the time needed to etch through the initial radius of curvature of a crest. Thus w/z = kFt. With g = 1 + z²·sin²x, the marker's horizontal position X and height Y are taken as given by

kX = x − w·sin x/√g,
k(Y − h₀) = z·cos x − (w/z)/√g.
-/

open Real

namespace MarkerPathsOnAnIsotropicallyEtched

/-- For positive x, z and w, the derivative of the scaled horizontal marker position kX with respect to the phase x is 1 − w·cos x/(√g)³. -/
theorem marker_horizontal_position_deriv_phase (x z w : ℝ) (hx : 0 < x) (hz : 0 < z) (hw : 0 < w) (hne : √(1 + z ^ 2 * (sin x) ^ 2) ≠ 0)
    (hne1 : (√(1 + z ^ 2 * (sin x) ^ 2)) ^ 3 ≠ 0) :
    deriv (fun x ↦ x - w * sin x / √(1 + z ^ 2 * (sin x) ^ 2)) x = 1 - w * cos x / (√(1 + z ^ 2 * (sin x) ^ 2)) ^ 3 := by
  have hder : HasDerivAt (fun x ↦ x - w * sin x / √(1 + z ^ 2 * (sin x) ^ 2)) _ x :=
    (hasDerivAt_id' _).fun_sub (((hasDerivAt_id' _).sin.const_mul w).fun_div (((((hasDerivAt_id' _).sin.fun_pow 2).const_mul (z ^ 2)).const_add 1).sqrt (by positivity)) hne)
  rw [hder.deriv]
  field_simp
  rw [Real.sq_sqrt (by positivity)]
  ring

/-- For positive x, z and w, the derivative of the scaled marker height k(Y − h₀) with respect to the phase x is the initial surface slope −z·sin x times the factor 1 − w·cos x/(√g)³. -/
theorem marker_height_deriv_phase (x z w : ℝ) (hx : 0 < x) (hz : 0 < z) (hw : 0 < w) (hne : √(1 + z ^ 2 * (sin x) ^ 2) ≠ 0)
    (hne1 : (√(1 + z ^ 2 * (sin x) ^ 2)) ^ 3 ≠ 0) :
    deriv (fun x ↦ z * cos x - w / z / √(1 + z ^ 2 * (sin x) ^ 2)) x = (-z) * sin x * (1 - w * cos x / (√(1 + z ^ 2 * (sin x) ^ 2)) ^ 3) := by
  have hder : HasDerivAt (fun x ↦ z * cos x - w / z / √(1 + z ^ 2 * (sin x) ^ 2)) _ x :=
    ((hasDerivAt_id' _).cos.const_mul z).fun_sub ((hasDerivAt_const _ (w / z)).fun_div (((((hasDerivAt_id' _).sin.fun_pow 2).const_mul (z ^ 2)).const_add 1).sqrt (by positivity)) hne)
  rw [hder.deriv]
  field_simp
  ring

end MarkerPathsOnAnIsotropicallyEtched
